import Mathlib

/-!
# Coupled hydrogen and electron transport in a niobium line

Hydrogen ions and electrons move along an electrically neutral niobium line with a rigid lattice, uniform temperature and no magnetic field. Their number fluxes are J_a = La X_a + Lx X_e for the ions and J_e = Lx X_a + Le X_e for the electrons. The forces X_a and X_e are the negative gradients of the electrochemical potentials; the field E is −X_e/q.

q is the elementary charge (positive) and Zc the charge number of the ion. Zstar, also written Zv, is the effective valence Zc − Lx/La. lam is the ratio La/Le. sig is the electrical conductivity of the line at uniform μ, the chemical potential of neutral hydrogen atoms. rr is the fraction by which the hydrogen flux at open circuit is smaller than at E = 0, for the same gradient of μ.
-/

open Real

namespace CoupledHydrogenAndElectronTransportIn

/-- The conductivity times 1 − rr, the fraction of the zero-field hydrogen flux that remains at open circuit, equals q² (Le − Lx²/La). -/
theorem conductivity_mul_remaining_flux_fraction (La Le q Lx Zc Zstar sig rr : ℝ) (hLa : 0 < La) (hLe : 0 < Le) (hq : 0 < q)
    (hne : sig ≠ 0) (eZstar : Zstar = Zc - Lx / La)
    (esig : sig = q ^ 2 * (Zc ^ 2 * La - 2 * Zc * Lx + Le))
    (err : rr = Zstar ^ 2 * q ^ 2 * La / sig) :
    sig * (1 - rr) = q ^ 2 * (Le - Lx ^ 2 / La) := by
  subst err esig eZstar
  grind

/-- The hydrogen transport coefficient La = lam Le, multiplied by q² and divided by the conductivity at uniform μ, equals lam / (1 + lam (2 Zc Zv − Zc²)). -/
theorem hydrogen_coefficient_over_conductivity_eq (Le q lam Zc Zv : ℝ) (hLe : 0 < Le) (hq : 0 < q) (hlam : 0 < lam)
    (hne : q ^ 2 * (Zc ^ 2 * (lam * Le) - 2 * Zc * ((Zc - Zv) * lam * Le) + Le) ≠ 0)
    (hne1 : 1 + lam * (2 * Zc * Zv - Zc ^ 2) ≠ 0) :
    q ^ 2 * (lam * Le) / (q ^ 2 * (Zc ^ 2 * (lam * Le) - 2 * Zc * ((Zc - Zv) * lam * Le) + Le)) = lam / (1 + lam * (2 * Zc * Zv - Zc ^ 2)) := by
  field_simp
  ring

end CoupledHydrogenAndElectronTransportIn
